import Mathlib

/-!
# Resistance-capacitance product of parallel lines at fixed pitch

Long parallel lines of rectangular cross-section, with width w and thickness t, repeat at pitch p, so the space between neighbouring lines is p − w. A grounded plane lies at distance hh above and below each line, and the neighbouring lines are held at zero potential. The metal has resistivity rho and carries a uniform current density; the dielectric has absolute permittivity ep. Capacitances are those of parallel plates, without fringing fields. The product rc is resistance per length times capacitance per length. For a line wider than half the pitch, x is the relative excess width, w = (p/2)(1 + x) with 0 < x < 1, and d stands for p²/(4·hh·t).
-/

open Real

namespace ResistanceCapacitanceProductOfParallelLines

/-- The resistance per length times the summed capacitance per length to the planes and the neighbours equals 2·rho·ep·(1/(hh·t) + 1/(w·(p − w))). -/
theorem rc_product_eq_plane_term_add_side_term (w t hh p rho ep : ℝ) (hw : 0 < w) (ht : 0 < t) (hhh : 0 < hh) (hp : 0 < p)
    (hrho : 0 < rho) (hep : 0 < ep) (hne : p - w ≠ 0) (hne1 : w * (p - w) ≠ 0) :
    rho / (w * t) * (2 * ep * w / hh + 2 * ep * t / (p - w)) = 2 * rho * ep * (1 / (hh * t) + 1 / (w * (p - w))) := by
  field_simp

/-- For a line wider than half the pitch by the fraction x, the relative rise of rc above its value at equal line and space is x²/((1 − x²)(1 + d)). -/
theorem relative_rise_of_rc_for_line_wider_than_half_pitch (d x : ℝ) (hd : 0 < d) (hx : 0 < x) (hne : 1 - x ^ 2 ≠ 0)
    (hne1 : (1 - x ^ 2) * (1 + d) ≠ 0) :
    (d + 1 / (1 - x ^ 2)) / (1 + d) - 1 = x ^ 2 / ((1 - x ^ 2) * (1 + d)) := by
  field_simp
  ring

/-- At equal line and space, with pitch and plane distance fixed, the derivative of the logarithm of rc with respect to the logarithm of the thickness is −d/(1 + d), where d = p²/(4·hh·t). -/
theorem log_derivative_of_rc_wrt_log_thickness (t hh p : ℝ) (ht : 0 < t) (hhh : 0 < hh) (hp : 0 < p) :
    t * deriv (fun t ↦ log (1 + p ^ 2 / (4 * hh * t))) t = (-(p ^ 2 / (4 * hh * t))) / (1 + p ^ 2 / (4 * hh * t)) := by
  have hder : HasDerivAt (fun t ↦ log (1 + p ^ 2 / (4 * hh * t))) _ t :=
    (((hasDerivAt_const _ (p ^ 2)).fun_div ((hasDerivAt_id' _).const_mul (4 * hh)) (by positivity)).const_add 1).log (by positivity)
  rw [hder.deriv]
  field_simp
  ring

end ResistanceCapacitanceProductOfParallelLines
